import Mathlib

/-!
# Seebeck coefficient of an n-type semiconductor with two bands

An n-type semiconductor has a parabolic conduction band and a parabolic valence band, both non-degenerate. The gap E_g, the net donor density, the effective masses and the mobility ratio do not depend on the temperature T. The relaxation time varies as the kinetic energy to the power r in both bands.

The symbols are a = r + 5/2, g = E_g/(k_B T), ef = (μ − E_c)/(k_B T) with the electrochemical potential μ and the conduction band edge E_c, b = σ_p/σ_n (hole to electron conductivity), w = μ_n/μ_p (electron to hole mobility) and A = w (m_n/m_p)^(3/2) with the density-of-states masses m_n of electrons and m_p of holes. The reduced Seebeck coefficient is s = −eS/k_B, with the elementary charge e > 0.
-/

open Real

namespace SeebeckCoefficientOfAnNType

/-- For ef = −(g + ln(A b))/2, the two-band expression for the reduced Seebeck coefficient s equals (g/2 + a)(1 − b)/(1 + b) + ln(A b)/2. -/
theorem reduced_seebeck_eliminate_fermi_level (a b g A ef : ℝ) (ha : 0 < a) (hb : 0 < b) (hg : 0 < g) (hA : 0 < A)
    (eef : ef = (-(g + log (A * b))) / 2) :
    (a - ef - b * (a + g + ef)) / (1 + b) = (g + 2 * a) / 2 * (1 - b) / (1 + b) + log (A * b) / 2 := by
  subst eef
  field_simp
  ring

/-- The expression for T ds/dT as a function of the conductivity ratio b, at fixed g, a and w, has the derivative −[(g + 3)(g + 2a + w) − g] with respect to b at b = 0. -/
theorem deriv_seebeck_slope_at_zero_conductivity_ratio (a g w : ℝ) (ha : 0 < a) (hg : 0 < g) (hw : 0 < w) (hne : 1 + w * 0 ≠ 0)
    (hne1 : (1 + 0) ^ 2 ≠ 0) :
    deriv (fun b ↦ 3 / 2 - (g + 3) * w * b / (1 + w * b) + g * b / (1 + b) - (g + 2 * a) * (g + 3) * b / (1 + b) ^ 2 * (1 - w * b) / (1 + w * b)) 0 = -((g + 3) * (g + 2 * a + w) - g) := by
  have hder : HasDerivAt (fun b ↦ 3 / 2 - (g + 3) * w * b / (1 + w * b) + g * b / (1 + b) - (g + 2 * a) * (g + 3) * b / (1 + b) ^ 2 * (1 - w * b) / (1 + w * b)) _ 0 :=
    (((((hasDerivAt_id' _).const_mul ((g + 3) * w)).fun_div (((hasDerivAt_id' _).const_mul w).const_add 1) (by positivity)).const_sub (3 / 2)).fun_add (((hasDerivAt_id' _).const_mul g).fun_div ((hasDerivAt_id' _).const_add 1) (by positivity))).fun_sub (((((hasDerivAt_id' _).const_mul ((g + 2 * a) * (g + 3))).fun_div (((hasDerivAt_id' _).const_add 1).fun_pow 2) (by positivity)).fun_mul (((hasDerivAt_id' _).const_mul w).const_sub 1)).fun_div (((hasDerivAt_id' _).const_mul w).const_add 1) (by positivity))
  rw [hder.deriv]
  ring

/-- Let b₁ = 3/(2[(g + 3)(g + 2a + w) − g]) be the conductivity ratio at the Seebeck peak as given by the condition ds/dT = 0 linearised in b. The derivative of w b₁ with respect to the mobility ratio w, at fixed g and a, is 3[(g + 3)(g + 2a) − g]/(2[(g + 3)(g + 2a + w) − g]²). -/
theorem deriv_mobility_ratio_mul_approx_peak_conductivity_ratio (a g w : ℝ) (ha : 0 < a) (hg : 0 < g) (hw : 0 < w)
    (hne : 2 * ((g + 3) * (g + 2 * a + w) - g) ≠ 0)
    (hne1 : 2 * ((g + 3) * (g + 2 * a + w) - g) ^ 2 ≠ 0) :
    deriv (fun w ↦ w * (3 / (2 * ((g + 3) * (g + 2 * a + w) - g)))) w = 3 * ((g + 3) * (g + 2 * a) - g) / (2 * ((g + 3) * (g + 2 * a + w) - g) ^ 2) := by
  have hder : HasDerivAt (fun w ↦ w * (3 / (2 * ((g + 3) * (g + 2 * a + w) - g)))) _ w :=
    (hasDerivAt_id' _).fun_mul ((hasDerivAt_const _ 3).fun_div (((((hasDerivAt_id' _).const_add (g + 2 * a)).const_mul (g + 3)).sub_const g).const_mul 2) hne)
  rw [hder.deriv]
  field_simp
  ring

end SeebeckCoefficientOfAnNType
